# With finitely many angular channels, the commutator of a semilocal potential with $z$ is built from differences of radial potentials

Suppose a transition dipole is computed in its velocity form, for one electron in an effective core potential. For a local potential, the commutator of the Hamiltonian $H$ with the coordinate $z$ is $[H,z]=-i\hbar p_z/m_e$, where $m_e$ is the electron mass and $p_z$ the momentum along $z$. Between eigenstates of $H$, this makes the momentum matrix element proportional to the dipole matrix element. If the same formula is kept for a semilocal potential $V$, the term $[V,z]$ is lost, and the length and velocity forms disagree in general even for exact eigenstates.

A semilocal potential has the form $V=\sum_l v_l P_l$. Here $P_l$ projects onto angular momentum $l$ about the nucleus, and $v_l$ is the radial potential felt by that channel. The missing term, for a finite number of channels, is the following sum, where $l$ and $m$ both label channels and $m$ is not the magnetic quantum number:

$$[V,z]=\sum_{l,m}(v_l-v_m)\,P_l\,z\,P_m .$$

## Operators as elements of a ring

```lean
import Mathlib

open Finset Polynomial

namespace SemilocalPotential

noncomputable section

variable {R : Type*} [Ring R]
```

The letter `R` stands for any ring: a collection of objects that can be added, subtracted and multiplied, where the order of multiplication may matter. Operators on the one-electron space are the intended reading. Only algebra is used, and no inner product. For unbounded operators such as $z$, this reading presupposes a common domain that all the operators map into itself.

```lean
/-- Angular projectors `P l`: idempotent, mutually orthogonal, and complete when summed over
the channels `l < N`. -/
structure IsAngularResolution (N : ℕ) (P : ℕ → R) : Prop where
  idem : ∀ l, P l * P l = P l
  orth : ∀ l m, l ≠ m → P l * P m = 0
  complete : ∑ l ∈ range N, P l = 1
```

`P : ℕ → R` assigns a ring element to every natural number $l$. The structure collects three properties:

$$P_l^2=P_l,\qquad P_lP_m=0\ \ (l\neq m),\qquad \sum_{l<N}P_l=1 .$$

`Prop` marks this as a statement about `P`, and `range N` is the set $0,\dots,N-1$. The first two properties are required for every $l$, including those beyond the last channel. There $P_m=1\cdot P_m=\sum_{l<N}P_lP_m=0$, so the extra projectors vanish.

The finite sum is an idealisation, since the full angular space has infinitely many values of $l$. For the commutator formula, the last projector may also stand for all higher angular momenta together, which then share one radial potential, as is usual in effective core potentials. The squared angular momentum below and the dipole selection rule need the literal reading, with one value of $l$ per projector.

```lean
/-- The semilocal potential `V = ∑ v_l P_l`, with one radial potential per angular channel. -/
def semilocal (N : ℕ) (v P : ℕ → R) : R := ∑ l ∈ range N, v l * P l
```

This is $V=\sum_{l<N}v_lP_l$. The radial potentials are ring elements and not numbers, because $v_l(r)$ acts by multiplication with a function of the radius $r$.

```lean
/-- The squared angular momentum `∑ l(l+1) P_l`, in units of `ħ²`. -/
def angularSq (N : ℕ) (P : ℕ → R) : R := ∑ l ∈ range N, ((l * (l + 1) : ℕ) : R) * P l
```

This is $L^2=\sum_{l<N}l(l+1)P_l$ in units of $\hbar^2$. The notation `((l * (l + 1) : ℕ) : R)` computes a natural number and then regards it as an element of the ring.

## Each channel sees its own radial potential

```lean
variable {N : ℕ} {P v : ℕ → R} {z : R}

/-- To the left of the projector on channel `m`, the semilocal potential reduces to `v_m`. -/
theorem semilocal_mul_proj (h : IsAngularResolution N P) (m : ℕ) :
    semilocal N v P * P m = v m * P m := by
  have key : ∀ l ∈ range N, v l * P l * P m = v m * (P l * P m) := by
    intro l _
    by_cases hlm : l = m
    · rw [hlm, mul_assoc]
    · rw [mul_assoc, h.orth l m hlm, mul_zero, mul_zero]
  -- the remaining sum of projectors is the identity
  rw [semilocal, Finset.sum_mul, Finset.sum_congr rfl key, ← Finset.mul_sum,
    ← Finset.sum_mul, h.complete, one_mul]
```

The theorem says $VP_m=v_mP_m$. By hand,

$$VP_m=\sum_{l<N}v_lP_lP_m=\sum_{l<N}v_mP_lP_m=v_m\Big(\sum_{l<N}P_l\Big)P_m=v_mP_m .$$

The second equality holds term by term. For $l=m$ nothing changes, and for $l\neq m$ both sides are zero. The intermediate statement `key` records this replacement, and `by_cases` separates the two cases. The command `rw` then rewrites the goal with known equations: it expands $V$, applies `key`, factors out $v_m$ and uses completeness.

```lean
/-- To the right of the projector on channel `m`, the semilocal potential also reduces to `v_m`,
provided the radial potentials commute with the angular projectors. -/
theorem proj_mul_semilocal (h : IsAngularResolution N P)
    (hv : ∀ l m, Commute (v l) (P m)) (m : ℕ) :
    P m * semilocal N v P = v m * P m := by
  have key : ∀ l ∈ range N, P m * (v l * P l) = v m * (P m * P l) := by
    intro l _
    rw [← mul_assoc, ← (hv l m).eq, mul_assoc]
    by_cases hlm : m = l
    · rw [hlm]
    · rw [h.orth m l hlm, mul_zero, mul_zero]
  rw [semilocal, Finset.mul_sum, Finset.sum_congr rfl key, ← Finset.mul_sum,
    ← Finset.mul_sum, h.complete, mul_one]
```

Now the projector stands on the left, and the claim is $P_mV=v_mP_m$. This needs a new hypothesis, `hv`: every $v_l$ commutes with every $P_m$. Physically, a function of the radius does not act on the angles. Then

$$P_mV=\sum_{l<N}P_mv_lP_l=\sum_{l<N}v_lP_mP_l=\sum_{l<N}v_mP_mP_l=v_mP_m .$$

The proof follows the previous one, with one extra step that moves $v_l$ past $P_m$.

```lean
/-- The semilocal potential commutes with the squared angular momentum. -/
theorem semilocal_commute_angularSq (h : IsAngularResolution N P)
    (hv : ∀ l m, Commute (v l) (P m)) :
    Commute (semilocal N v P) (angularSq N P) := by
  unfold angularSq
  refine Commute.sum_right _ _ _ fun l _ => ?_
  have hP : Commute (semilocal N v P) (P l) :=
    (semilocal_mul_proj h l).trans (proj_mul_semilocal h hv l).symm
  exact (Nat.cast_commute _ _).symm.mul_right hP
```

`Commute a b` means $ab=ba$. With `hv` assumed again, the last two results give $VP_l=v_lP_l=P_lV$, which is the statement `hP`. Integers commute with everything, so $V$ commutes with each term $l(l+1)P_l$ and therefore with their sum:

$$VL^2=\sum_{l<N}l(l+1)VP_l=\sum_{l<N}l(l+1)P_lV=L^2V .$$

A semilocal potential thus conserves $L^2$, whatever the differences between its channels.

## Where the coordinate meets the channels

```lean
/-- The block of `[V, z]` between channels `l` and `m` is the difference of the two radial
potentials times the same block of `z`. -/
theorem commutator_block (h : IsAngularResolution N P)
    (hv : ∀ l m, Commute (v l) (P m)) (hz : ∀ l, Commute (v l) z) (l m : ℕ) :
    P l * (semilocal N v P * z - z * semilocal N v P) * P m
      = (v l - v m) * (P l * z * P m) := by
  -- move `v m` to the left through `z` and `P l`
  have h3 : P l * z * (v m * P m) = v m * (P l * z * P m) := by
    calc P l * z * (v m * P m) = P l * (z * v m) * P m := by simp only [mul_assoc]
      _ = P l * (v m * z) * P m := by rw [(hz m).eq]
      _ = (P l * v m) * z * P m := by simp only [mul_assoc]
      _ = (v m * P l) * z * P m := by rw [(hv m l).eq]
      _ = v m * (P l * z * P m) := by simp only [mul_assoc]
  calc P l * (semilocal N v P * z - z * semilocal N v P) * P m
      = (P l * semilocal N v P) * z * P m - P l * z * (semilocal N v P * P m) := by
        simp only [mul_sub, sub_mul, mul_assoc]
    _ = (v l * P l) * z * P m - v m * (P l * z * P m) := by
        rw [proj_mul_semilocal h hv l, semilocal_mul_proj h m, h3]
    _ = (v l - v m) * (P l * z * P m) := by simp only [sub_mul, mul_assoc]
```

The hypothesis `hz` says that each radial potential commutes with $z$, as multiplication operators in position space do. Nothing else is assumed about $z$ here. The part of the commutator that leads from channel $m$ to channel $l$ is

$$\begin{aligned}
P_l(Vz-zV)P_m&=(P_lV)zP_m-P_lz(VP_m)\\
&=v_lP_lzP_m-P_lzv_mP_m\\
&=v_lP_lzP_m-v_mP_lzP_m\\
&=(v_l-v_m)P_lzP_m .
\end{aligned}$$

In the third line, $v_m$ has moved left through $z$ and then through $P_l$. That move is the statement `h3`, and the final `calc` block follows the displayed lines.

The product $Vz$ applies the potential after $z$ has changed the channel, while $zV$ applies it before. The difference between the two radial potentials is what remains.

```lean
/-- The commutator of a semilocal potential with a coordinate `z` is the sum over all pairs of
channels of `(v_l - v_m) P_l z P_m`. -/
theorem semilocal_commutator (h : IsAngularResolution N P)
    (hv : ∀ l m, Commute (v l) (P m)) (hz : ∀ l, Commute (v l) z) :
    semilocal N v P * z - z * semilocal N v P
      = ∑ l ∈ range N, ∑ m ∈ range N, (v l - v m) * (P l * z * P m) := by
  -- insert the resolution of the identity on both sides
  have resolve : ∀ x : R, x = ∑ l ∈ range N, ∑ m ∈ range N, P l * x * P m := by
    intro x
    calc x = (∑ l ∈ range N, P l) * x * (∑ m ∈ range N, P m) := by
          rw [h.complete, one_mul, mul_one]
      _ = ∑ l ∈ range N, ∑ m ∈ range N, P l * x * P m := by
          rw [Finset.sum_mul, Finset.sum_mul]
          exact Finset.sum_congr rfl fun l _ => Finset.mul_sum _ _ _
  exact (resolve _).trans (Finset.sum_congr rfl fun l _ =>
    Finset.sum_congr rfl fun m _ => commutator_block h hv hz l m)
```

Any ring element $x$ can be cut into blocks by writing the identity on both sides:

$$x=\Big(\sum_{l<N}P_l\Big)x\Big(\sum_{m<N}P_m\Big)=\sum_{l,m<N}P_lxP_m .$$

This is `resolve`. With $x=Vz-zV$ and the block formula for each term, it gives

$$Vz-zV=\sum_{l,m<N}(v_l-v_m)P_lzP_m .$$

Terms with $l=m$ vanish. If all channels share one radial potential, the whole sum vanishes, as it must for a local potential. Otherwise the commutator can be nonzero, because $V$ is local in the radius but not in the angles. In velocity-form dipole calculations with such a potential, this sum is the correction to the momentum term, here for one electron, one centre and finitely many channels.

```lean
/-- The semilocal potential commutes with `z` exactly when `(v_l - v_m) P_l z P_m` vanishes for
every pair of channels. -/
theorem semilocal_commute_iff (h : IsAngularResolution N P)
    (hv : ∀ l m, Commute (v l) (P m)) (hz : ∀ l, Commute (v l) z) :
    Commute (semilocal N v P) z ↔ ∀ l m, (v l - v m) * (P l * z * P m) = 0 := by
  constructor
  · intro hc l m
    rw [← commutator_block h hv hz l m, hc.eq, sub_self, mul_zero, zero_mul]
  · intro h0
    apply sub_eq_zero.mp
    rw [semilocal_commutator h hv hz]
    exact Finset.sum_eq_zero fun l _ => Finset.sum_eq_zero fun m _ => h0 l m
```

The symbol `↔` means "if and only if". If $V$ commutes with $z$, the left side of the block formula is zero, and so is every $(v_l-v_m)P_lzP_m$. Conversely, if all these products vanish, so does their sum $Vz-zV$. The two bullets in the proof are these two directions.

The condition concerns the product as a whole. A pair of channels that $z$ does not connect directly contributes nothing, even if its radial potentials differ. This alone does not make $V$ commute with the physical coordinate: if the s and d potentials differ, at least one of them differs from the p potential, and $z$ connects p to both.

## Only neighbouring channels contribute

```lean
/-- If `z` couples only channels whose `l` differs by one, the commutator is a single sum over
neighbouring channels, weighted by `v_(l+1) - v_l`. -/
theorem semilocal_commutator_dipole (h : IsAngularResolution N P)
    (hv : ∀ l m, Commute (v l) (P m)) (hz : ∀ l, Commute (v l) z)
    (hsel : ∀ l m, l ≠ m + 1 → m ≠ l + 1 → P l * z * P m = 0) :
    semilocal N v P * z - z * semilocal N v P
      = ∑ l ∈ range N, (v (l + 1) - v l) * (P (l + 1) * z * P l - P l * z * P (l + 1)) := by
  -- projectors beyond the last channel vanish
  have hbig : ∀ m, m ∉ range N → P m = 0 := by
    intro m hm
    rw [← one_mul (P m), ← h.complete, Finset.sum_mul]
    refine Finset.sum_eq_zero fun l hl => h.orth l m ?_
    rintro rfl
    exact hm hl
  -- split every block into its upward and downward part
  have hsplit : ∀ l m, (v l - v m) * (P l * z * P m)
      = (if m = l + 1 then (v l - v m) * (P l * z * P m) else 0)
        + (if l = m + 1 then (v l - v m) * (P l * z * P m) else 0) := by
    intro l m
    by_cases h1 : m = l + 1
    · have h2 : l ≠ m + 1 := by omega
      rw [if_pos h1, if_neg h2, add_zero]
    · by_cases h2 : l = m + 1
      · rw [if_neg h1, if_pos h2, zero_add]
      · rw [if_neg h1, if_neg h2, hsel l m h2 h1, mul_zero, add_zero]
  rw [semilocal_commutator h hv hz,
    Finset.sum_congr rfl fun l _ => Finset.sum_congr rfl fun m _ => hsplit l m]
  simp only [Finset.sum_add_distrib]
  rw [Finset.sum_comm (f := fun l m =>
    if l = m + 1 then (v l - v m) * (P l * z * P m) else 0), ← Finset.sum_add_distrib]
  refine Finset.sum_congr rfl fun l _ => ?_
  rw [Finset.sum_ite_eq', Finset.sum_ite_eq']
  by_cases hl : l + 1 ∈ range N
  · rw [if_pos hl, if_pos hl]
    noncomm_ring
  · rw [if_neg hl, if_neg hl, hbig _ hl]
    simp
```

The new hypothesis `hsel` is the dipole selection rule: $P_lzP_m=0$ unless $l$ and $m$ differ by exactly one. For the coordinate $z=r\cos\theta$, with $\theta$ the polar angle, it follows from the properties of spherical harmonics. Here it is assumed and not derived. Since the channels below $N$ are also assumed to be complete, $z$ in this theorem stands for the coordinate cut off to those channels; $r\cos\theta$ itself also leads from $l=N-1$ to $l=N$.

With this rule, the double sum keeps two terms for each neighbouring pair:

$$\begin{aligned}
Vz-zV&=\sum_{l<N}\big[(v_l-v_{l+1})P_lzP_{l+1}+(v_{l+1}-v_l)P_{l+1}zP_l\big]\\
&=\sum_{l<N}(v_{l+1}-v_l)\big(P_{l+1}zP_l-P_lzP_{l+1}\big).
\end{aligned}$$

The last term, $l=N-1$, contains $P_N=0$ and contributes nothing. The statement `hbig` supplies this fact.

In the Lean proof, `hsplit` writes each block as a part with $m=l+1$ plus a part with $l=m+1$. `Finset.sum_comm` exchanges the order of summation in the second part, so that both are labelled by the lower channel. `Finset.sum_ite_eq'` then keeps the single surviving term of each inner sum, and `noncomm_ring` checks the remaining algebra without reordering products.

## An s–p model in which the commutator survives

```lean
/-- Projectors on an s and a p channel, as matrices over polynomials in the radius. -/
def spProj (l : ℕ) : Matrix (Fin 2) (Fin 2) ℝ[X] :=
  !![if l = 0 then 1 else 0, 0; 0, if l = 1 then 1 else 0]
```

The matrices have two rows and two columns, and their entries are real polynomials in one variable, written `ℝ[X]`. The variable `X` plays the role of the radius $r$. The projectors are

$$P_0=\begin{pmatrix}1&0\\0&0\end{pmatrix},\qquad P_1=\begin{pmatrix}0&0\\0&1\end{pmatrix},$$

and $P_l=0$ for $l\geq2$.

```lean
/-- A model coordinate that couples the s and p channels with strength equal to the radius. -/
def spCoord : Matrix (Fin 2) (Fin 2) ℝ[X] := !![0, X; X, 0]
```

The coordinate is $z=\begin{pmatrix}0&r\\r&0\end{pmatrix}$. Between normalised s and p$_z$ spherical harmonics the matrix element of $r\cos\theta$ is $r/\sqrt3$; the model omits the constant factor.

```lean
/-- The s-p model with polynomial radial potentials `a l` meets all the hypotheses above, and its
semilocal potential does not commute with the coordinate when `a 0 ≠ a 1`. -/
theorem semilocal_witness (a : ℕ → ℝ[X]) :
    IsAngularResolution 2 spProj ∧
    (∀ l m, Commute (a l • (1 : Matrix (Fin 2) (Fin 2) ℝ[X])) (spProj m)) ∧
    (∀ l, Commute (a l • (1 : Matrix (Fin 2) (Fin 2) ℝ[X])) spCoord) ∧
    (∀ l m, l ≠ m + 1 → m ≠ l + 1 → spProj l * spCoord * spProj m = 0) ∧
    (a 0 ≠ a 1 → ¬ Commute (semilocal 2 (fun l => a l • 1) spProj) spCoord) := by
  refine ⟨⟨?_, ?_, ?_⟩, fun l m => (Commute.one_left _).smul_left _,
    fun l => (Commute.one_left _).smul_left _, ?_, ?_⟩
  · intro l
    ext i j : 1
    by_cases h0 : l = 0 <;> by_cases h1 : l = 1 <;> fin_cases i <;> fin_cases j <;>
      simp [spProj, Matrix.mul_apply, Fin.sum_univ_two, h0, h1]
  · intro l m hlm
    ext i j : 1
    fin_cases i <;> fin_cases j <;> simp [spProj, Matrix.mul_apply, Fin.sum_univ_two] <;>
      intros <;> omega
  · ext i j : 2
    fin_cases i <;> fin_cases j <;> simp [spProj, Finset.sum_range_succ]
  · intro l m h1 h2
    ext i j : 1
    fin_cases i <;> fin_cases j <;>
      simp [spProj, spCoord, Matrix.mul_apply, Fin.sum_univ_two] <;>
      first
        | (intros; omega)
        | (split_ifs <;> first | omega | simp)
  · intro hne hc
    -- compare the s-p matrix elements of the two products
    have h01 := congrFun (congrFun hc.eq 0) 1
    have hX : a 0 * X = a 1 * X := by
      simpa [semilocal, Finset.sum_range_succ, spProj, spCoord, Matrix.mul_apply,
        Fin.sum_univ_two, mul_comm] using h01
    exact hne (mul_right_cancel₀ X_ne_zero hX)

end

end SemilocalPotential
```

The radial potentials are polynomials $a_l(r)$ times the identity matrix, written `a l • 1`. The symbol `∧` means "and", so the theorem makes five claims. The first four are the hypotheses used above: the projectors resolve the identity, the radial potentials commute with the projectors and with $z$, and the selection rule holds. They are verified entry by entry where matrices must be multiplied, while the two commutation claims follow because a multiple of the identity commutes with every matrix.

The fifth claim is that $V$ and $z$ do not commute when $a_0\neq a_1$. By hand,

$$V=\begin{pmatrix}a_0&0\\0&a_1\end{pmatrix},\qquad
Vz-zV=\begin{pmatrix}0&(a_0-a_1)r\\(a_1-a_0)r&0\end{pmatrix}.$$

The proof assumes that they commute and compares the entries in row 0 and column 1, which gives $a_0r=a_1r$. A nonzero polynomial factor can be cancelled, so $a_0=a_1$, contrary to the assumption. Polynomial potentials keep the example simple; the general theorems do not require that form.

```lean
#print axioms SemilocalPotential.semilocal_commute_angularSq
-- 'SemilocalPotential.semilocal_commute_angularSq' depends on axioms: [propext, Classical.choice, Quot.sound]
#print axioms SemilocalPotential.semilocal_commute_iff
-- 'SemilocalPotential.semilocal_commute_iff' depends on axioms: [propext, Classical.choice, Quot.sound]
#print axioms SemilocalPotential.semilocal_commutator_dipole
-- 'SemilocalPotential.semilocal_commutator_dipole' depends on axioms: [propext, Classical.choice, Quot.sound]
```
